import Mathlib

/-!
# Field and field energy of a screened charge in a nondegenerate semiconductor

A point charge q > 0 sits at the origin of the electron gas in a nondegenerate n-type semiconductor. The electrons are classical, the ionised donors form a fixed, uniform, neutralising background, and the response of the gas is linear in the potential. The potential of the charge with its screening cloud is then q·exp(−k·r)/(4π·ep·r). Here r is the distance from the charge, ep is the static permittivity of the crystal (relative permittivity times ε₀), and k is the inverse screening length, with k² = e²n/(ep·k_B·T) for elementary charge e, electron density n, Boltzmann constant k_B and temperature T. The variable x = k·r is the scaled radius. Field energies per unit of x, integrated over the sphere of that radius, are given in units of q²k/(8π·ep).
-/

open Real

namespace FieldAndFieldEnergyOfA

/-- The negative derivative of the screened Coulomb potential with respect to r is the radial field q(1 + k·r)·exp(−k·r)/(4π·ep·r²). -/
theorem radial_field_of_screened_coulomb_potential (r q ep k : ℝ) (hr : 0 < r) (hq : 0 < q) (hep : 0 < ep) (hk : 0 < k) :
    -deriv (fun r ↦ q * exp ((-k) * r) / (4 * π * ep * r)) r = q * (1 + k * r) * exp ((-k) * r) / (4 * π * ep * r ^ 2) := by
  have hder : HasDerivAt (fun r ↦ q * exp ((-k) * r) / (4 * π * ep * r)) _ r :=
    (((hasDerivAt_id' _).const_mul (-k)).exp.const_mul q).fun_div ((hasDerivAt_id' _).const_mul (4 * π * ep)) (by positivity)
  rw [hder.deriv]
  field_simp
  ring

/-- For x > 0, the derivative of −(1 − exp(−2x))/x + exp(−2x)/2 is (1 − (1 + x)²·exp(−2x))/x². This is the field energy per unit of scaled radius of the bare charge minus that of the screened charge. -/
theorem antiderivative_of_bare_minus_screened_field_energy_per_scaled_radius (x : ℝ) (hx : 0 < x) :
    deriv (fun x ↦ (-(1 - exp ((-2) * x))) / x + exp ((-2) * x) / 2) x = (1 - (1 + x) ^ 2 * exp ((-2) * x)) / x ^ 2 := by
  have hder : HasDerivAt (fun x ↦ (-(1 - exp ((-2) * x))) / x + exp ((-2) * x) / 2) _ x :=
    ((((hasDerivAt_id' _).const_mul (-2)).exp.const_sub 1).fun_neg.fun_div (hasDerivAt_id' _) (by positivity)).fun_add (((hasDerivAt_id' _).const_mul (-2)).exp.div_const 2)
  rw [hder.deriv]
  field_simp
  ring

end FieldAndFieldEnergyOfA
